import Mathlib

/-!
# Ion energy and the balance of a boron–chlorine film on hafnium dioxide

In a BCl₃ plasma, radicals deposit a boron–chlorine film on hafnium dioxide and ions remove it. Radicals arrive with flux gd, bring one boron atom each and stick with probability sp. Ions arrive with flux gi. Above the threshold energy th, an ion of energy E that hits film removes a·(√E − √th) boron atoms net; on bare oxide it removes none. At the crossover energy, removal from a continuous film equals deposition.

In net_flux_deriv, x is the ion energy E; in crossover_energy_sub_threshold, x is sp·gd/(a·gi). For the last layer, t is the time since full coverage, sig the boron atoms per area of a full layer, dep = sp·gd, and kk is gi times the boron yield per ion. For ions in two equal groups at mean energy ± d, es is the crossover energy without the spread.
-/

open Real

namespace IonEnergyAndTheBalanceOf

/-- For a continuous film and ions above the threshold, the derivative of the net boron deposition flux with respect to the ion energy x is −a·gi/(2√x). -/
theorem net_flux_deriv (a gi gd sp th x : ℝ) (ha : 0 < a) (hgi : 0 < gi) (hgd : 0 < gd) (hsp : 0 < sp)
    (hth : 0 < th) (hx : 0 < x) :
    deriv (fun x ↦ sp * gd - a * gi * (√x - √th)) x = (-a) * gi / (2 * √x) := by
  have hder : HasDerivAt (fun x ↦ sp * gd - a * gi * (√x - √th)) _ x :=
    ((((hasDerivAt_id' _).sqrt (by positivity)).sub_const (√th)).const_mul (a * gi)).const_sub (sp * gd)
  rw [hder.deriv]
  ring

/-- The crossover energy (√th + x)² exceeds the threshold energy th by 2x√th + x². -/
theorem crossover_energy_sub_threshold (th x : ℝ) (hth : 0 < th) (hx : 0 < x) :
    (√th + x) ^ 2 - th = 2 * x * √th + x ^ 2 := by
  grind

/-- The coverage θ(t) = dep/kk + (1 − dep/kk)·exp(−kk·t/sig) satisfies the boron balance of the last layer, sig·dθ/dt = dep − kk·θ. -/
theorem coverage_satisfies_boron_balance (t kk sig dep : ℝ) (ht : 0 < t) (hkk : 0 < kk) (hsig : 0 < sig) (hdep : 0 < dep) :
    sig * deriv (fun t ↦ dep / kk + (1 - dep / kk) * exp ((-kk) * t / sig)) t = dep - kk * (dep / kk + (1 - dep / kk) * exp ((-kk) * t / sig)) := by
  have hder : HasDerivAt (fun t ↦ dep / kk + (1 - dep / kk) * exp ((-kk) * t / sig)) _ t :=
    ((((hasDerivAt_id' _).const_mul (-kk)).div_const sig).exp.const_mul (1 - dep / kk)).const_add (dep / kk)
  rw [hder.deriv]
  field_simp
  ring

/-- If the square roots of the two ion energies are √es + d/(2√es) and √es − d/(2√es), the mean ion energy is es + d²/(4·es). -/
theorem mean_crossover_energy_of_two_ion_groups (es d : ℝ) (hes : 0 < es) (hd : 0 < d) :
    ((√es + d / (2 * √es)) ^ 2 + (√es - d / (2 * √es)) ^ 2) / 2 = es + d ^ 2 / (4 * es) := by
  field_simp
  rw [Real.sq_sqrt (by positivity)]
  ring

end IonEnergyAndTheBalanceOf
